import Mathlib

/-!
# Derivatives of the exchange self-energy of a sharp Fermi sphere

Consider a uniform, nonrelativistic, spin-unpolarized electron gas in a neutralizing background, to first order in the Coulomb interaction (Gaussian units, electron charge −e). When the occupied states fill a sharp sphere of radius p in wave-number space, the exchange self-energy of an electron with wave number k is

Σ₀(k; p) = −(e²/π)[p + (p² − k²)/(2k) · ln|(p + k)/(p − k)|].

This closed form is taken as given. At finite temperature the self-energy is an average of Σ₀ over the radius p, so the dependence on both k and p is needed. With the Fermi wave number k_F fixed by the density, the dimensionless variables are x = k/k_F and y = p²/k_F². In Lean, log of a negative number is the logarithm of its absolute value, so the formulas hold both inside and outside the sphere.
-/

open Real

namespace DerivativesOfTheExchangeSelfEnergy

/-- For positive k and p with k ≠ p, the slope ∂Σ₀/∂k of the exchange self-energy at fixed sphere radius p is, in units of e²/π, (p² + k²)/(2k²) · ln|(p + k)/(p − k)| − p/k. -/
theorem exchange_self_energy_deriv_wave_number (k p : ℝ) (hk : 0 < k) (hp : 0 < p) (hne : p - k ≠ 0) :
    deriv (fun k ↦ -(p + (p ^ 2 - k ^ 2) / (2 * k) * log ((p + k) / (p - k)))) k = (p ^ 2 + k ^ 2) / (2 * k ^ 2) * log ((p + k) / (p - k)) - p / k := by
  have hder : HasDerivAt (fun k ↦ -(p + (p ^ 2 - k ^ 2) / (2 * k) * log ((p + k) / (p - k)))) _ k :=
    ((((((hasDerivAt_id' _).fun_pow 2).const_sub (p ^ 2)).fun_div ((hasDerivAt_id' _).const_mul 2) (by positivity)).fun_mul ((((hasDerivAt_id' _).const_add p).fun_div ((hasDerivAt_id' _).const_sub p) hne).log (by positivity))).const_add p).fun_neg
  rw [hder.deriv]
  field_simp
  ring

/-- At fixed x = k/k_F with x > 0 and x ≠ 1, the derivative of the exchange self-energy Σ₀ with respect to y = p²/k_F², taken at y = 1, is −ln|(1 + x)/(1 − x)|/(2x) in units of e²k_F/π. -/
theorem exchange_self_energy_deriv_squared_radius_at_fermi_sphere (x : ℝ) (hx : 0 < x) (hne : √1 - x ≠ 0) (hne1 : 1 - x ≠ 0) :
    deriv (fun y ↦ -(√y + (y - x ^ 2) / (2 * x) * log ((√y + x) / (√y - x)))) 1 = (-log ((1 + x) / (1 - x))) / (2 * x) := by
  have hder : HasDerivAt (fun y ↦ -(√y + (y - x ^ 2) / (2 * x) * log ((√y + x) / (√y - x)))) _ 1 :=
    (((hasDerivAt_id' _).sqrt (by positivity)).fun_add ((((hasDerivAt_id' _).sub_const (x ^ 2)).div_const (2 * x)).fun_mul (((((hasDerivAt_id' _).sqrt (by positivity)).add_const x).fun_div (((hasDerivAt_id' _).sqrt (by positivity)).sub_const x) (by positivity)).log (by positivity)))).fun_neg
  rw [hder.deriv]
  field_simp
  ring

end DerivativesOfTheExchangeSelfEnergy
